import Mathlib

/-!
# Dopant diffusion budget during steam oxidation of silicon to a fixed thickness

A steam oxide grows on bare silicon at constant temperature T. At thickness z, oxidant crosses the oxide with diffusivity G and reacts at the interface with velocity sv; its concentration is Cs at the outer side and Cint at the interface.

Reaching thickness Z takes the Deal–Grove time t = (Z² + A·Z)/B, with B the parabolic and B/A the linear rate constant. A dopant of diffusivity D meanwhile accumulates the diffusion budget θ = D·t. With bt = 1/(kT) and k Boltzmann's constant, Arrhenius laws are assumed at fixed pressure: D = dd·exp(−eD·bt), B = bb·exp(−eB·bt), A = aa·exp((eL − eB)·bt). The prefactors dd, bb, aa are temperature independent; eD, eB, eL are the activation energies of D, B, B/A. Ab is the value of the length A at bt. All quantities are positive.
-/

open Real

namespace DopantDiffusionBudgetDuringSteamOxidation

/-- With the interface concentration Cint = Cs/(1 + sv·z/G), the diffusive flux of oxidant through the oxide, G·(Cs − Cint)/z, equals the reaction flux sv·Cint at the interface. -/
theorem interface_concentration_balances_fluxes (z sv G Cs Cint : ℝ) (hz : 0 < z) (hsv : 0 < sv) (hG : 0 < G) (hCs : 0 < Cs)
    (eCint : Cint = Cs / (1 + sv * z / G)) :
    G * (Cs - Cint) / z = sv * Cint := by
  subst eCint
  field_simp
  ring

/-- At fixed oxide thickness Z, the apparent activation energy of the diffusion budget, −d(ln θ)/d(bt), equals the dopant's activation energy eD minus the growth energy (Ab·eL + Z·eB)/(Ab + Z), the average of eL and eB with weights Ab and Z. -/
theorem budget_activation_energy_eq_dopant_minus_growth_energy (Z bt aa bb dd eL eB eD Ab : ℝ) (hZ : 0 < Z) (hbt : 0 < bt) (haa : 0 < aa) (hbb : 0 < bb)
    (hdd : 0 < dd) (heL : 0 < eL) (heB : 0 < eB) (heD : 0 < eD)
    (eAb : Ab = aa * exp ((eL - eB) * bt)) :
    -deriv (fun bt ↦ log (dd * exp ((-eD) * bt) * (Z ^ 2 + aa * exp ((eL - eB) * bt) * Z) / (bb * exp ((-eB) * bt)))) bt = eD - (Ab * eL + Z * eB) / (Ab + Z) := by
  subst eAb
  have hder : HasDerivAt (fun bt ↦ log (dd * exp ((-eD) * bt) * (Z ^ 2 + aa * exp ((eL - eB) * bt) * Z) / (bb * exp ((-eB) * bt)))) _ bt :=
    (((((hasDerivAt_id' _).const_mul (-eD)).exp.const_mul dd).fun_mul (((((hasDerivAt_id' _).const_mul (eL - eB)).exp.const_mul aa).mul_const Z).const_add (Z ^ 2))).fun_div (((hasDerivAt_id' _).const_mul (-eB)).exp.const_mul bb) (by positivity)).log (by positivity)
  rw [hder.deriv]
  field_simp
  ring

end DopantDiffusionBudgetDuringSteamOxidation
